import Mathlib

/-!
# Derivatives of the Time for an Accelerated Via Wall to Reach a Given Radius

The copper wall of a circular via grows inward from the initial radius Rr. It carries a fixed amount of adsorbed accelerator, which stays on the growing surface, so the coverage rises in inverse proportion to the remaining radius r. The wall speed is the bare-wall speed v plus a contribution proportional to the coverage, in total v + a/r. Here a is the product of the speed gain at full coverage, the initial coverage (as a fraction of a full layer) and Rr. Both v and the speed gain are constant in time and along the via. As long as the coverage does not exceed a full layer, the wall reaches radius r at the time

t = (Rr − r)/v − (a/v²)·log((v·Rr + a)/(v·r + a)),

where log is the natural logarithm.
-/

open Real

namespace DerivativesOfTheTimeForAn

/-- The derivative of the time to reach radius r with respect to r is −r/(v·r + a). This is the negative reciprocal of the wall speed at that radius. -/
theorem deriv_time_to_reach_radius_wrt_radius (r Rr v a : ℝ) (hr : 0 < r) (hRr : 0 < Rr) (hv : 0 < v) (ha : 0 < a) :
    deriv (fun r ↦ (Rr - r) / v - a / v ^ 2 * log ((v * Rr + a) / (v * r + a))) r = (-r) / (v * r + a) := by
  have hder : HasDerivAt (fun r ↦ (Rr - r) / v - a / v ^ 2 * log ((v * Rr + a) / (v * r + a))) _ r :=
    (((hasDerivAt_id' _).const_sub Rr).div_const v).fun_sub ((((hasDerivAt_const _ (v * Rr + a)).fun_div (((hasDerivAt_id' _).const_mul v).add_const a) (by positivity)).log (by positivity)).const_mul (a / v ^ 2))
  rw [hder.deriv]
  field_simp
  ring

/-- With r, Rr and a fixed, the derivative of the time to reach radius r with respect to the bare-wall speed v is −[v·Rr − v·r − 2a·log((v·Rr + a)/(v·r + a)) − a²/(v·Rr + a) + a²/(v·r + a)]/v³. -/
theorem deriv_time_to_reach_radius_wrt_bare_wall_speed (r Rr v a : ℝ) (hr : 0 < r) (hRr : 0 < Rr) (hv : 0 < v) (ha : 0 < a) :
    deriv (fun v ↦ (Rr - r) / v - a / v ^ 2 * log ((v * Rr + a) / (v * r + a))) v = (-(v * Rr - v * r - 2 * a * log ((v * Rr + a) / (v * r + a)) - a ^ 2 / (v * Rr + a) + a ^ 2 / (v * r + a))) / v ^ 3 := by
  have hder : HasDerivAt (fun v ↦ (Rr - r) / v - a / v ^ 2 * log ((v * Rr + a) / (v * r + a))) _ v :=
    ((hasDerivAt_const _ (Rr - r)).fun_div (hasDerivAt_id' _) (by positivity)).fun_sub (((hasDerivAt_const _ a).fun_div ((hasDerivAt_id' _).fun_pow 2) (by positivity)).fun_mul (((((hasDerivAt_id' _).mul_const Rr).add_const a).fun_div (((hasDerivAt_id' _).mul_const r).add_const a) (by positivity)).log (by positivity)))
  rw [hder.deriv]
  field_simp
  ring

/-- With r, Rr and v fixed, the derivative of the time to reach radius r with respect to the accelerator parameter a is −[log((v·Rr + a)/(v·r + a)) + a/(v·Rr + a) − a/(v·r + a)]/v². -/
theorem deriv_time_to_reach_radius_wrt_accelerator_parameter (r Rr v a : ℝ) (hr : 0 < r) (hRr : 0 < Rr) (hv : 0 < v) (ha : 0 < a) :
    deriv (fun a ↦ (Rr - r) / v - a / v ^ 2 * log ((v * Rr + a) / (v * r + a))) a = (-(log ((v * Rr + a) / (v * r + a)) + a / (v * Rr + a) - a / (v * r + a))) / v ^ 2 := by
  have hder : HasDerivAt (fun a ↦ (Rr - r) / v - a / v ^ 2 * log ((v * Rr + a) / (v * r + a))) _ a :=
    (((hasDerivAt_id' _).div_const (v ^ 2)).fun_mul ((((hasDerivAt_id' _).const_add (v * Rr)).fun_div ((hasDerivAt_id' _).const_add (v * r)) (by positivity)).log (by positivity))).const_sub ((Rr - r) / v)
  rw [hder.deriv]
  field_simp
  ring

end DerivativesOfTheTimeForAn
